import Mathlib

/-!
# Fragility and cooling rate at the glass transition

A liquid cooled at a constant rate falls out of equilibrium at the temperature T, which depends on that rate. Its equilibrium relaxation time is assumed to follow the Vogel–Fulcher–Tammann form tau = tau0·exp(B/(T − T0)), with the prefactor tau0, the positive parameter B and the Vogel temperature T0, where T ≠ T0. The symbol mT stands for B·T/(ln 10·(T − T0)²). For the cooling rate, fall-out is assumed to occur when the product of cooling rate and relaxation time equals th, a temperature interval that does not depend on T. The cooling rate (as a positive magnitude) that gives fall-out at T is then q1 = th/tau.
-/

open Real

namespace FragilityAndCoolingRateAtThe

/-- For the Vogel–Fulcher–Tammann relaxation time, the fragility −T·d(log₁₀ tau)/dT at the temperature T equals B·T/(ln 10·(T − T0)²). -/
theorem fragility_of_vogel_fulcher_tammann (T T0 B tau0 mT tau : ℝ) (hT : 0 < T) (hT0 : 0 < T0) (hB : 0 < B) (htau0 : 0 < tau0)
    (hne : log 10 * (T - T0) ^ 2 ≠ 0) (hne1 : T - T0 ≠ 0) (hne2 : log 10 ≠ 0)
    (emT : mT = B * T / (log 10 * (T - T0) ^ 2)) (etau : tau = tau0 * exp (B / (T - T0))) :
    (-T) * deriv (fun T ↦ tau0 * exp (B / (T - T0))) T / tau / log 10 = mT := by
  subst etau emT
  have hder : HasDerivAt (fun T ↦ tau0 * exp (B / (T - T0))) _ T :=
    ((hasDerivAt_const _ B).fun_div ((hasDerivAt_id' _).sub_const T0) hne1).exp.const_mul tau0
  rw [hder.deriv]
  field_simp
  ring

/-- If fall-out occurs at a fixed product of cooling rate and relaxation time, the derivative of log₁₀ of the cooling rate with respect to the fall-out temperature T is mT/T. -/
theorem log_cooling_rate_slope_at_fixed_product (T T0 B tau0 th mT tau q1 : ℝ) (hT : 0 < T) (hT0 : 0 < T0) (hB : 0 < B)
    (htau0 : 0 < tau0) (hth : 0 < th) (hne : log 10 * (T - T0) ^ 2 ≠ 0) (hne1 : T - T0 ≠ 0)
    (hne2 : log 10 ≠ 0) (emT : mT = B * T / (log 10 * (T - T0) ^ 2))
    (etau : tau = tau0 * exp (B / (T - T0))) (eq1 : q1 = th / tau) :
    deriv (fun T ↦ th / (tau0 * exp (B / (T - T0)))) T / q1 / log 10 = mT / T := by
  subst eq1 etau emT
  have hder : HasDerivAt (fun T ↦ th / (tau0 * exp (B / (T - T0)))) _ T :=
    (hasDerivAt_const _ th).fun_div (((hasDerivAt_const _ B).fun_div ((hasDerivAt_id' _).sub_const T0) hne1).exp.const_mul tau0) (by positivity)
  rw [hder.deriv]
  field_simp
  ring

end FragilityAndCoolingRateAtThe
